import Mathlib

/-!
# Power per volume and heat flux in an induction-heated plate

An unbounded, uniform conducting plate of thickness t has the same tangential sinusoidal magnetic field, of peak amplitude Hs, on both faces. Displacement current is neglected. The electrical conductivity is sg, wm is the product ωμ of angular frequency and permeability, and dd or d is the skin depth δ = √(2/(wm·sg)). Put x = t/δ and F(x) = (sinh x − sin x)/(cosh x + cos x). The cycle-averaged eddy-current power per unit plate area is taken as Ps = Hs²·F(x)/(sg·δ).

The coordinate z is measured from the midplane, u = 2z/δ, and kap is the uniform thermal conductivity. In the steady state with equal face temperatures, the temperature drop from the midplane is taken as T(0) − T(z) = Hs²·(cosh u + cos u − 2)/(4·sg·kap·(cosh x + cos x)).
-/

open Real

namespace PowerPerVolumeAndHeatFlux

/-- Given the expressions for the skin depth and for the power per unit area Ps, the mean power per unit volume is Ps/t = (ωμ·Hs²/2)·F(x)/x. -/
theorem absorbed_power_per_unit_volume (t sg Hs wm dd Ps : ℝ) (ht : 0 < t) (hsg : 0 < sg) (hHs : 0 < Hs) (hwm : 0 < wm)
    (hne : cosh (t / dd) + cos (t / dd) ≠ 0) (edd : dd = √(2 / (wm * sg)))
    (ePs : Ps = Hs ^ 2 / (sg * dd) * ((sinh (t / dd) - sin (t / dd)) / (cosh (t / dd) + cos (t / dd)))) :
    Ps / t = wm * Hs ^ 2 / 2 * ((sinh (t / dd) - sin (t / dd)) / (cosh (t / dd) + cos (t / dd)) / (t / dd)) := by
  subst ePs edd
  grind

/-- The thermal conductivity times the z-derivative of the given temperature drop T(0) − T(z), that is, the conductive heat flux along z, equals Hs²·(sinh u − sin u)/(2·sg·δ·(cosh x + cos x)). -/
theorem heat_flux_from_temperature_profile (d t sg Hs kap z : ℝ) (hd : 0 < d) (ht : 0 < t) (hsg : 0 < sg) (hHs : 0 < Hs)
    (hkap : 0 < kap) (hne : cosh (t / d) + cos (t / d) ≠ 0) :
    kap * deriv (fun z ↦ Hs ^ 2 / (4 * sg * kap) * (cosh (2 * z / d) + cos (2 * z / d) - 2) / (cosh (t / d) + cos (t / d))) z = Hs ^ 2 / (2 * sg * d) * (sinh (2 * z / d) - sin (2 * z / d)) / (cosh (t / d) + cos (t / d)) := by
  have hder : HasDerivAt (fun z ↦ Hs ^ 2 / (4 * sg * kap) * (cosh (2 * z / d) + cos (2 * z / d) - 2) / (cosh (t / d) + cos (t / d))) _ z :=
    ((((((hasDerivAt_id' _).const_mul 2).div_const d).cosh.fun_add (((hasDerivAt_id' _).const_mul 2).div_const d).cos).sub_const 2).const_mul (Hs ^ 2 / (4 * sg * kap))).div_const (cosh (t / d) + cos (t / d))
  rw [hder.deriv]
  field_simp
  ring

end PowerPerVolumeAndHeatFlux
